import Mathlib

/-!
# Via protrusion under non-uniform silicon removal

An etch removes silicon from the back of a wafer to expose the tips of vias, each capped by a liner. The local recess of the silicon surface varies between 1 − u and 1 + u times a nominal recess, with 0 < u < 1. The thickest silicon cover lies at a slowest-etching site and the thinnest at a fastest-etching site.

The cover is the silicon between the ground back surface and the outer face of the liner cap before the etch; a is its largest thickness over the wafer and b its smallest. Protrusion is the distance from the original outer face of the cap down to the etched silicon surface, and p is the least useful protrusion. The smallest permissible nominal recess, (p + a)/(1 − u), gives the via at the slowest site exactly this protrusion.
-/

open Real

namespace ViaProtrusionUnderNonUniformSilicon

/-- At the smallest permissible nominal recess, the protrusion at the fastest site equals its value for uniform removal, p + (a − b), plus the correction 2u(p + a)/(1 − u). -/
theorem largest_protrusion_eq_uniform_add_correction (p a b u : ℝ) (hp : 0 < p) (ha : 0 < a) (hb : 0 < b) (hu : 0 < u) (hne : 1 - u ≠ 0) :
    (1 + u) / (1 - u) * (p + a) - b = p + (a - b) + 2 * u * (p + a) / (1 - u) := by
  field_simp
  ring

/-- The first-order correction 2u(p + a) falls short of the full correction 2u(p + a)/(1 − u) by the fraction u of the full correction. -/
theorem first_order_correction_relative_shortfall (p a u : ℝ) (hp : 0 < p) (ha : 0 < a) (hu : 0 < u) (hne : 2 * u * (p + a) / (1 - u) ≠ 0)
    (hne1 : 1 - u ≠ 0) :
    1 - 2 * u * (p + a) / (2 * u * (p + a) / (1 - u)) = u := by
  field_simp
  ring

end ViaProtrusionUnderNonUniformSilicon
